import Mathlib

/-!
# Compressibility and hopping in a film of charged pairs

A two-dimensional film holds bound pairs of charge magnitude q in a medium of uniform permittivity ε, with no gate nearby. The pairs repel each other by the Coulomb interaction.

For the compressibility at wavenumber k, c0 is the response to the total potential, taken as a positive constant, and b = q²/(2ε), so that the interaction is b/k. The compressibility κ follows from 1/κ = 1/c0 + b/k, which gives κ = k·c0/(k + b·c0).

For hopping on the insulating side, the pairs are localised with localisation length x, and r is the hop length. The length L = q²/(4πε·k_B·T) is the distance at which the Coulomb energy of two pairs equals k_B·T at temperature T. The hopping exponent is 2r/x + L/r.
-/

open Real

namespace CompressibilityAndHoppingInAFilm

/-- The derivative of the compressibility with respect to the wavenumber k, at k = 0, is 1/b = 2ε/q². It does not depend on c0. -/
theorem deriv_compressibility_at_zero_wavenumber (b c0 : ℝ) (hb : 0 < b) (hc0 : 0 < c0) (hne : 0 + b * c0 ≠ 0) :
    deriv (fun k ↦ k * c0 / (k + b * c0)) 0 = 1 / b := by
  have hder : HasDerivAt (fun k ↦ k * c0 / (k + b * c0)) _ 0 :=
    ((hasDerivAt_id' _).mul_const c0).fun_div ((hasDerivAt_id' _).add_const (b * c0)) (by positivity)
  rw [hder.deriv]
  field_simp
  ring

/-- The derivative of the hopping exponent 2r/x + L/r with respect to the hop length r is zero at r = √(x·L/2). -/
theorem hopping_exponent_stationary_at_hop_length (x L : ℝ) (hx : 0 < x) (hL : 0 < L) :
    deriv (fun r ↦ 2 * r / x + L / r) (√(x * L / 2)) = 0 := by
  have hder : HasDerivAt (fun r ↦ 2 * r / x + L / r) _ (√(x * L / 2)) :=
    (((hasDerivAt_id' _).const_mul 2).div_const x).fun_add ((hasDerivAt_const _ L).fun_div (hasDerivAt_id' _) (by positivity))
  rw [hder.deriv]
  field_simp
  rw [Real.sq_sqrt (by positivity)]
  ring

end CompressibilityAndHoppingInAFilm
